import Mathlib

/-!
# Inelastic Collisions of Molecules with Internal Levels: Kinematics and Detailed Balance

Two molecules of equal mass mm collide and may change their internal energy levels. Their velocity components along one fixed direction are ca and cb. The relative speed is u before the collision. In a collision that releases the internal energy D > 0 into translation, energy and momentum conservation give the relative speed √(u² + 4·D/mm) afterwards.

For the cross sections, w is the relative speed after the forward collision, and the reverse collision leads from w back to u. The products of the two molecules' level degeneracies are ga before and gb after the forward collision. The squared magnitude of the scattering amplitude, summed over all initial and final substates, is amp. Time-reversal symmetry is assumed, so amp is the same in both directions. The differential cross sections, averaged over initial and summed over final substates, are w/u·amp/ga forward and u/w·amp/gb in reverse.
-/

open Real

namespace InelasticCollisionsOfMoleculesWithInternal

/-- For motion along one direction, the kinetic energy of two molecules of equal mass is the sum of a centre-of-mass part and a relative part. -/
theorem pair_kinetic_energy_eq_center_of_mass_add_relative (mm ca cb : ℝ) (hmm : 0 < mm) :
    mm / 2 * (ca ^ 2 + cb ^ 2) = mm * ((ca + cb) / 2) ^ 2 + mm / 4 * (ca - cb) ^ 2 := by
  ring

/-- For a fixed release of internal energy, the final relative speed times its derivative with respect to the initial relative speed equals the initial relative speed. -/
theorem final_relative_speed_mul_deriv_eq_initial_speed (u D mm : ℝ) (hu : 0 < u) (hD : 0 < D) (hmm : 0 < mm) :
    deriv (fun u ↦ √(u ^ 2 + 4 * D / mm)) u * √(u ^ 2 + 4 * D / mm) = u := by
  have hder : HasDerivAt (fun u ↦ √(u ^ 2 + 4 * D / mm)) _ u :=
    (((hasDerivAt_id' _).fun_pow 2).add_const (4 * D / mm)).sqrt (by positivity)
  rw [hder.deriv]
  field_simp
  ring

/-- The cross section times the degeneracy product of the incoming levels and the square of the incoming relative speed is the same for the forward and the reverse collision, given a common summed squared amplitude. -/
theorem detailed_balance_of_cross_sections (u w amp ga gb : ℝ) (hu : 0 < u) (hw : 0 < w) (hamp : 0 < amp) (hga : 0 < ga)
    (hgb : 0 < gb) :
    ga * u ^ 2 * (w / u * amp / ga) = gb * w ^ 2 * (u / w * amp / gb) := by
  field_simp

end InelasticCollisionsOfMoleculesWithInternal
